import Mathlib

/-!
# Steady etch rate and flux exponent in damage-enhanced etching

A gas etches a solid at the rate v = v₀ + K·Dₛ, with v₀ the ion-free rate, K a constant and Dₛ the surface defect density. An ion flux Gs creates gs defects per ion with normalized depth distribution p(x), where x is the depth below the receding surface. Defects are immobile and vanish only at the surface. At the steady etch rate vs, their density D obeys vs·dD/dx = −gs·Gs·p(x), which leads to vs = v₀/2 + √(w² + v₀²/4), with w = √(K·gs·Gs).

The first theorem uses the example p(x) = x·exp(−x/a)/a², which peaks at the depth a. In the second, y is the speed w and b is v₀. In the third, y is the reduced flux K·gs·Gs/v₀², so that vs/v₀ = (1 + √(1+4y))/2. All variables are positive.
-/

open Real

namespace SteadyEtchRateAndFluxExponent

/-- The defect density D(x) = (gs·Gs/vs)·(1 + x/a)·exp(−x/a) satisfies the steady balance vs·dD/dx = −gs·Gs·p(x) for the creation profile p(x) = x·exp(−x/a)/a². -/
theorem damage_profile_satisfies_steady_defect_balance (x a gs Gs vs : ℝ) (hx : 0 < x) (ha : 0 < a) (hgs : 0 < gs) (hGs : 0 < Gs) (hvs : 0 < vs) :
    vs * deriv (fun x ↦ gs * Gs / vs * (1 + x / a) * exp ((-x) / a)) x = (-gs) * Gs * x * exp ((-x) / a) / a ^ 2 := by
  have hder : HasDerivAt (fun x ↦ gs * Gs / vs * (1 + x / a) * exp ((-x) / a)) _ x :=
    ((((hasDerivAt_id' _).div_const a).const_add 1).const_mul (gs * Gs / vs)).fun_mul ((hasDerivAt_id' _).fun_neg.div_const a).exp
  rw [hder.deriv]
  field_simp
  ring

/-- For the speed y = √(K·gs·Gs) and the ion-free etch rate b, the square of y + b²/(8y) equals y² + b²/4 + b⁴/(64y²). -/
theorem square_of_corrected_square_root_rate (y b : ℝ) (hy : 0 < y) (hb : 0 < b) :
    (y + b ^ 2 / (8 * y)) ^ 2 = y ^ 2 + b ^ 2 / 4 + b ^ 4 / (64 * y ^ 2) := by
  field_simp
  ring

/-- The local flux exponent of the reduced steady etch rate (1 + √(1 + 4y))/2, that is, the reduced flux y times the derivative of the logarithm of this rate with respect to y, equals (1 − 1/√(1 + 4y))/2. -/
theorem local_flux_exponent_of_steady_etch_rate (y : ℝ) (hy : 0 < y) :
    y * deriv (fun y ↦ log ((1 + √(1 + 4 * y)) / 2)) y = (1 - 1 / √(1 + 4 * y)) / 2 := by
  have hder : HasDerivAt (fun y ↦ log ((1 + √(1 + 4 * y)) / 2)) _ y :=
    ((((((hasDerivAt_id' _).const_mul 4).const_add 1).sqrt (by positivity)).const_add 1).div_const 2).log (by positivity)
  rw [hder.deriv]
  grind

end SteadyEtchRateAndFluxExponent
